import Mathlib

/-!
# Geometric factors of a collinear four-point probe on a half-space

Four collinear point tips, numbered 1 to 4, touch a uniform, isotropic, ohmic half-space of resistivity rr, modelling a thick silicon ingot. Its face passes current only at the tips; the voltage tips draw none. A current cur entering at one point produces the potential φ = rr·cur/(2π·rad) at distance rad. By superposition, current entering at tip i and leaving at tip j gives (φₖ − φₗ)/cur = rr·G/(2π), with geometric factor G = 1/rᵢₖ − 1/rⱼₖ − 1/rᵢₗ + 1/rⱼₗ, where r denotes the distance between tips. The gaps 1–2, 2–3 and 3–4 are g1, g2 and g3; gs is their common length when equal. Wiring A passes current from 1 to 4 and reads φ₂ − φ₃; its factor is GAs. Wiring B passes current from 1 to 2 and reads φ₄ − φ₃; its factor is GBs.
-/

open Real

namespace GeometricFactorsOfACollinearFour

/-- For the potential φ = rr·cur/(2π·rad), the radial current density −(dφ/drad)/rr times the hemisphere area 2π·rad² equals cur at every positive radius. -/
theorem point_source_current_through_hemisphere (rad rr cur : ℝ) (hrad : 0 < rad) (hrr : 0 < rr) (hcur : 0 < cur) :
    (-2) * π * rad ^ 2 * deriv (fun rad ↦ rr * cur / (2 * π * rad)) rad / rr = cur := by
  have hder : HasDerivAt (fun rad ↦ rr * cur / (2 * π * rad)) _ rad :=
    (hasDerivAt_const _ (rr * cur)).fun_div ((hasDerivAt_id' _).const_mul (2 * π)) (by positivity)
  rw [hder.deriv]
  field_simp
  ring

/-- For equal gaps gs, the geometric factor of wiring A is 1/gs. -/
theorem wiring_a_factor_for_equal_gaps (gs : ℝ) (hgs : 0 < gs) :
    1 / gs + 1 / gs - 1 / (gs + gs) - 1 / (gs + gs) = 1 / gs := by
  ring

/-- For any positive gaps, the geometric factor of wiring B equals g1·g3·(g1 + 2·g2 + g3) divided by g2·(g1 + g2 + g3)·(g1 + g2)·(g2 + g3). -/
theorem wiring_b_factor_product_form (g1 g2 g3 GBs : ℝ) (hg1 : 0 < g1) (hg2 : 0 < g2) (hg3 : 0 < g3)
    (eGBs : GBs = 1 / g2 + 1 / (g1 + g2 + g3) - 1 / (g1 + g2) - 1 / (g2 + g3)) :
    GBs = g1 * g3 * (g1 + 2 * g2 + g3) / (g2 * (g1 + g2 + g3) * (g1 + g2) * (g2 + g3)) := by
  subst eGBs
  field_simp
  ring

/-- For equal gaps gs, the geometric factor of wiring B is 1/(3·gs). -/
theorem wiring_b_factor_for_equal_gaps (gs : ℝ) (hgs : 0 < gs) :
    1 / gs + 1 / (gs + gs + gs) - 1 / (gs + gs) - 1 / (gs + gs) = 1 / (3 * gs) := by
  ring

/-- The geometric factor of the wiring that passes current from tip 1 to tip 3 and reads φ₂ − φ₄ equals GAs − GBs. -/
theorem third_wiring_factor_eq_a_minus_b (g1 g2 g3 GAs GBs : ℝ) (hg1 : 0 < g1) (hg2 : 0 < g2) (hg3 : 0 < g3)
    (eGAs : GAs = 1 / g1 + 1 / g3 - 1 / (g1 + g2) - 1 / (g2 + g3))
    (eGBs : GBs = 1 / g2 + 1 / (g1 + g2 + g3) - 1 / (g1 + g2) - 1 / (g2 + g3)) :
    1 / g1 - 1 / g2 - 1 / (g1 + g2 + g3) + 1 / g3 = GAs - GBs := by
  subst eGBs eGAs
  ring

/-- For equal gaps gs, the squares of the tips' distances from their mean position, 3·gs/2 for the two outer tips and gs/2 for the two inner ones, sum to 5·gs². -/
theorem sum_of_squared_tip_distances_from_mean_for_equal_gaps (gs : ℝ) (hgs : 0 < gs) :
    2 * (3 * gs / 2) ^ 2 + 2 * (gs / 2) ^ 2 = 5 * gs ^ 2 := by
  ring

end GeometricFactorsOfACollinearFour
